import Mathlib

/-!
# Ion–induced-dipole energy of a linear molecule: energy balance and parallel approach

A point ion of charge q stands at distance R from a linear molecule with fixed nuclei and no permanent multipole moments. Along a principal axis with polarisability g, in a field of strength f, an induced dipole p costs p²/(2g) to form and gains −pf.

To second order in the field and leading power of 1/R, the induction energy is U = −q²/(8πε₀R⁴)·[ā + (2/3)Δa·P₂(cos θ)]. Here θ is the angle between the molecular axis and the direction to the ion, and the Legendre polynomial P₂ equals 1 at θ = 0. P and S are the polarisability volumes along and across the axis, with mean ā = (P + 2S)/3 and anisotropy Δa = P − S. The symbol d is an increase of S at fixed P. All of g, f, P, S, d are positive.
-/

open Real

namespace IonInducedDipoleEnergyOfA

/-- For the induced dipole p = gf, the cost of formation p²/(2g) and the energy −pf in the field add up to −gf²/2. -/
theorem induced_dipole_energy_balance (g f : ℝ) (hg : 0 < g) (hf : 0 < f) :
    (g * f) ^ 2 / (2 * g) - g * f * f = (-g) * f ^ 2 / 2 := by
  field_simp
  ring

/-- When the transverse polarisability volume is raised from S to S + d, the bracket ā + (2/3)Δa of the induction energy at θ = 0 equals the axial polarisability volume P, whatever the increase d. -/
theorem parallel_bracket_independent_of_transverse_increase (P S d : ℝ) (hP : 0 < P) (hS : 0 < S) (hd : 0 < d) :
    (P + 2 * (S + d)) / 3 + 2 * (P - S - d) / 3 = P := by
  ring

end IonInducedDipoleEnergyOfA
